import Mathlib

/-!
# Slope errors for the plasmon and dark states of an electron gas in a box when the ground-state interaction is also scaled

N electrons of mass m fill closed shells in the lowest subband of a hard-walled box (width L, periodic in-plane area A, permittivity κ), with a positive background matching their density. Two subbands are kept; exchange and correlation are omitted. ds is the subband gap Δ = 3π²ℏ²/(2mL²) and gs the Coulomb energy g = Ne²L/(4π²κA), both positive; lam is the interaction scale λ. A slope means dω²/dλ at λ = 1, where ω is a singlet excitation energy from Casida's equation.

The following expressions are taken as given. With the ground state correctly held fixed, the plasmon has slope (40/9)gΔ and the dark (single-particle) states have slope zero. Wrongly scaling the interaction in the ground state too changes the gap, which is also the dark-state energy, to Δ + (5/4)(1 − λ)g, and the plasmon slope to (35/18)gΔ − (50/9)g².
-/

open Real

namespace SlopeErrorsForThePlasmonAnd

/-- The square of the wrongly scaled dark-state energy Δ + (5/4)(1 − λ)g has derivative −(5/2)gΔ with respect to λ at λ = 1. -/
theorem spurious_dark_state_slope (gs ds : ℝ) (hgs : 0 < gs) (hds : 0 < ds) :
    deriv (fun lam ↦ (ds + 5 / 4 * (1 - lam) * gs) ^ 2) 1 = (-5) / 2 * gs * ds := by
  have hder : HasDerivAt (fun lam ↦ (ds + 5 / 4 * (1 - lam) * gs) ^ 2) _ 1 :=
    (((((hasDerivAt_id' _).const_sub 1).const_mul (5 / 4)).mul_const gs).const_add ds).fun_pow 2
  rw [hder.deriv]
  ring

/-- The relative error of the wrong plasmon slope (35/18)gΔ − (50/9)g² with respect to the correct slope (40/9)gΔ equals −9/16 − 5g/(4Δ). -/
theorem relative_error_of_wrong_plasmon_slope (gs ds : ℝ) (hgs : 0 < gs) (hds : 0 < ds) :
    (35 / 18 * gs * ds - 50 / 9 * gs ^ 2 - 40 / 9 * gs * ds) / (40 / 9 * gs * ds) = (-9) / 16 - 5 * gs / (4 * ds) := by
  field_simp
  ring

/-- Subtracting the spurious dark-state slope −(5/2)gΔ from the wrong plasmon slope gives the correct plasmon slope (40/9)gΔ times the factor 1 − 5g/(4Δ). -/
theorem wrong_plasmon_slope_minus_spurious_dark_slope (gs ds : ℝ) (hgs : 0 < gs) (hds : 0 < ds) :
    35 / 18 * gs * ds - 50 / 9 * gs ^ 2 + 5 / 2 * gs * ds = 40 / 9 * gs * ds * (1 - 5 * gs / (4 * ds)) := by
  field_simp
  ring

end SlopeErrorsForThePlasmonAnd
